import Mathlib

/-!
# Steady state and noise source of a space-charge-limited diode

A planar, trap-free layer of thickness Lz, area Az, permittivity ez and constant mobility mz carries the space-charge-limited electron current Iz at voltage Vz. The mean current is pure drift, and the field vanishes at the injecting cathode. x is the distance from the cathode, s = √(x/Lz), Ex the steady field, Rz the differential resistance, tauz the transit time, kTz the thermal energy and qz the elementary charge. Diffusion noise is white and spatially uncorrelated, with strength 4·qz²·D·Az times the electron density, where D = mz·kTz/qz. Ru is the resistance of a neutral layer of uniform electron density nz. A field fluctuation δE is scaled to u = ez·Az·δE/tauz. zp is the impedance field, which weights local noise currents in the terminal voltage, in units of 3·Rz/Lz. p, physically jω·tauz at angular frequency ω, is taken real here.
-/

open Real

namespace SteadyStateAndNoiseSourceOf

/-- For a uniform resistor Ru = Lz/(qz·mz·nz·Az), the source strength 4·qz²·D·nz·Az multiplied by (Ru/Lz)² and by the length Lz equals the Nyquist value 4·kTz·Ru. -/
theorem uniform_resistor_noise_eq_nyquist (Lz mz Az kTz qz nz Ru : ℝ) (hLz : 0 < Lz) (hmz : 0 < mz) (hAz : 0 < Az) (hkTz : 0 < kTz)
    (hqz : 0 < qz) (hnz : 0 < nz) (eRu : Ru = Lz / (qz * mz * nz * Az)) :
    (Ru / Lz) ^ 2 * 4 * qz ^ 2 * (mz * kTz / qz) * nz * Az * Lz = 4 * kTz * Ru := by
  subst eRu
  field_simp

/-- For the field Ex = (3·Vz/(2·Lz))·√(x/Lz), the drift current ez·mz·Az·Ex·dEx/dx equals the Mott–Gurney current Iz = 9·ez·mz·Az·Vz²/(8·Lz³) at every x > 0. -/
theorem sqrt_field_carries_mott_gurney_current (x Lz ez mz Az Vz Ex Iz : ℝ) (hx : 0 < x) (hLz : 0 < Lz) (hez : 0 < ez) (hmz : 0 < mz)
    (hAz : 0 < Az) (hVz : 0 < Vz) (eEx : Ex = 3 * Vz / (2 * Lz) * √(x / Lz))
    (eIz : Iz = 9 * ez * mz * Az * Vz ^ 2 / (8 * Lz ^ 3)) :
    ez * mz * Az * Ex * deriv (fun x ↦ 3 * Vz / (2 * Lz) * √(x / Lz)) x = Iz := by
  subst eIz eEx
  have hder : HasDerivAt (fun x ↦ 3 * Vz / (2 * Lz) * √(x / Lz)) _ x :=
    (((hasDerivAt_id' _).div_const Lz).sqrt (by positivity)).const_mul (3 * Vz / (2 * Lz))
  rw [hder.deriv]
  field_simp
  ring

/-- The reciprocal of the derivative of the Mott–Gurney current with respect to the voltage is Rz = Vz/(2·Iz). -/
theorem differential_resistance_eq_half_voltage_over_current (Lz ez mz Az Vz Iz Rz : ℝ) (hLz : 0 < Lz) (hez : 0 < ez) (hmz : 0 < mz) (hAz : 0 < Az)
    (hVz : 0 < Vz) (hne : deriv (fun Vz ↦ 9 * ez * mz * Az * Vz ^ 2 / (8 * Lz ^ 3)) Vz ≠ 0)
    (eIz : Iz = 9 * ez * mz * Az * Vz ^ 2 / (8 * Lz ^ 3)) (eRz : Rz = Vz / (2 * Iz)) :
    1 / deriv (fun Vz ↦ 9 * ez * mz * Az * Vz ^ 2 / (8 * Lz ^ 3)) Vz = Rz := by
  subst eRz eIz
  have hder : HasDerivAt (fun Vz ↦ 9 * ez * mz * Az * Vz ^ 2 / (8 * Lz ^ 3)) _ Vz :=
    (((hasDerivAt_id' _).fun_pow 2).const_mul (9 * ez * mz * Az)).div_const (8 * Lz ^ 3)
  rw [hder.deriv]
  field_simp
  ring

/-- With the transit time tauz = 4·Lz²/(3·mz·Vz), the differential resistance is Rz = tauz/(3·C₀), where C₀ = ez·Az/Lz is the geometric capacitance. -/
theorem resistance_eq_transit_time_over_three_capacitance (Lz ez mz Az Vz Iz Rz tauz : ℝ) (hLz : 0 < Lz) (hez : 0 < ez) (hmz : 0 < mz)
    (hAz : 0 < Az) (hVz : 0 < Vz) (eIz : Iz = 9 * ez * mz * Az * Vz ^ 2 / (8 * Lz ^ 3))
    (eRz : Rz = Vz / (2 * Iz)) (etauz : tauz = 4 * Lz ^ 2 / (3 * mz * Vz)) :
    Rz = tauz / (3 * ez * Az / Lz) := by
  subst etauz eRz eIz
  field_simp
  ring

/-- For the particular fluctuation u = 1 + s³, the linearised drift current ez·mz·Az·d(Ex·δE)/dx multiplied by s equals 1 + 4s³, which is d(s·u)/ds for this profile. -/
theorem linearised_drift_term_for_cubic_profile (x Lz ez mz Az Vz : ℝ) (hx : 0 < x) (hLz : 0 < Lz) (hez : 0 < ez) (hmz : 0 < mz)
    (hAz : 0 < Az) (hVz : 0 < Vz) :
    √(x / Lz) * ez * mz * Az * deriv (fun x ↦ 3 * Vz / (2 * Lz) * √(x / Lz) * (4 * Lz ^ 2 / (3 * mz * Vz) / (ez * Az)) * (1 + (√(x / Lz)) ^ 3)) x = 1 + 4 * (√(x / Lz)) ^ 3 := by
  have hder : HasDerivAt (fun x ↦ 3 * Vz / (2 * Lz) * √(x / Lz) * (4 * Lz ^ 2 / (3 * mz * Vz) / (ez * Az)) * (1 + (√(x / Lz)) ^ 3)) _ x :=
    (((((hasDerivAt_id' _).div_const Lz).sqrt (by positivity)).const_mul (3 * Vz / (2 * Lz))).mul_const (4 * Lz ^ 2 / (3 * mz * Vz) / (ez * Az))).fun_mul (((((hasDerivAt_id' _).div_const Lz).sqrt (by positivity)).fun_pow 3).const_add 1)
  rw [hder.deriv]
  field_simp
  ring

/-- The factor 2·Lz·tauz/(ez·Az), which multiplies the integral of s·u over s in the voltage fluctuation, equals 6·Rz. -/
theorem voltage_prefactor_eq_six_resistance (Lz ez mz Az Vz Iz Rz tauz : ℝ) (hLz : 0 < Lz) (hez : 0 < ez) (hmz : 0 < mz)
    (hAz : 0 < Az) (hVz : 0 < Vz) (eIz : Iz = 9 * ez * mz * Az * Vz ^ 2 / (8 * Lz ^ 3))
    (eRz : Rz = Vz / (2 * Iz)) (etauz : tauz = 4 * Lz ^ 2 / (3 * mz * Vz)) :
    2 * Lz * tauz / (ez * Az) = 6 * Rz := by
  subst etauz eRz eIz
  field_simp
  ring

/-- The strength ez·mz·Az·E_L·kTz/Lz² of the noise current scaled by s, where E_L = 3·Vz/(2·Lz) is the anode field, equals 2·kTz/(3·Rz). -/
theorem scaled_noise_strength_in_terms_of_resistance (Lz ez mz Az Vz kTz Iz Rz : ℝ) (hLz : 0 < Lz) (hez : 0 < ez) (hmz : 0 < mz)
    (hAz : 0 < Az) (hVz : 0 < Vz) (hkTz : 0 < kTz)
    (eIz : Iz = 9 * ez * mz * Az * Vz ^ 2 / (8 * Lz ^ 3)) (eRz : Rz = Vz / (2 * Iz)) :
    ez * mz * Az * (3 * Vz / (2 * Lz)) * kTz / Lz ^ 2 = 2 * kTz / (3 * Rz) := by
  subst eRz eIz
  field_simp
  ring

/-- For real p > 0 and s > 0, the function zp = (1 − exp(−p·(1 − s)))/p satisfies the adjoint equation −dzp/ds + p·zp = 1. -/
theorem impedance_field_satisfies_adjoint_equation (s p zp : ℝ) (hs : 0 < s) (hp : 0 < p) (ezp : zp = (1 - exp ((-p) * (1 - s))) / p) :
    (-deriv (fun s ↦ (1 - exp ((-p) * (1 - s))) / p) s) + p * zp = 1 := by
  subst ezp
  have hder : HasDerivAt (fun s ↦ (1 - exp ((-p) * (1 - s))) / p) _ s :=
    ((((hasDerivAt_id' _).const_sub 1).const_mul (-p)).exp.const_sub 1).div_const p
  rw [hder.deriv]
  field_simp
  ring

end SteadyStateAndNoiseSourceOf
